import Mathlib

/-!
# Growth of Cu₃Sn in a copper joint after the free tin is consumed

A planar joint becomes Cu|Cu₃Sn|Cu₆Sn₅|Cu₃Sn|Cu when its free tin runs out. Assume constant temperature, equal atomic volumes, local equilibrium, narrow homogeneity ranges and quasi-steady diffusion.

For Cu₃Sn and Cu₆Sn₅ respectively, N1, N2 (also n1, n2) are the atomic tin fractions, x, xs the thicknesses per half-joint, and Dd, De the interdiffusion coefficients integrated over composition. Cu₃Sn advances into copper at speed Dd/(N1·x) and into Cu₆Sn₅ at (Dd/x − De/xs)/(N2 − N1). Once free tin is gone, De/xs drops out and x² grows linearly in time, from thickness xa to thickness xb, when Cu₆Sn₅ vanishes.

Without the quasi-steady premise, a self-similar Cu₃Sn layer with constant interdiffusion coefficient Dt and homogeneity range of width dn has interfaces at −2·aa·√(Dt·τ) and 2·bb·√(Dt·τ), where τ is the time since zero thickness.

The theorems check algebraic steps of this model.
-/

open Real

namespace GrowthOfCuSnInA

/-- The reciprocals of the jumps in tin fraction at the two faces of Cu₃Sn, n1 and n2 − n1, add up to n2/(n1·(n2 − n1)). -/
theorem sum_of_reciprocal_composition_jumps (n1 n2 : ℝ) (hn1 : 0 < n1) (hn2 : 0 < n2) (hne : n2 - n1 ≠ 0) (hne1 : n1 * (n2 - n1) ≠ 0) :
    1 / n1 + 1 / (n2 - n1) = n2 / (n1 * (n2 - n1)) := by
  field_simp
  ring

/-- For N1 = 1/4 and N2 = 5/11, the two interface advance rates of Cu₃Sn while free tin remains add up to the growth rate 80·Dd/(9·x) − 44·De/(9·xs). -/
theorem cu3sn_growth_rate_while_tin_remains (x xs Dd De N1 N2 : ℝ) (hx : 0 < x) (hxs : 0 < xs) (hDd : 0 < Dd) (hDe : 0 < De)
    (hne : N2 - N1 ≠ 0) (eN1 : N1 = 1 / 4) (eN2 : N2 = 5 / 11) :
    (Dd / x - De / xs) / (N2 - N1) + Dd / (N1 * x) = 80 * Dd / (9 * x) - 44 * De / (9 * xs) := by
  subst eN2 eN1
  ring

/-- With the interface speeds that hold after the free tin is gone, n1 times their sum equals n2 times the speed of advance into Cu₆Sn₅. That is, Cu₃Sn gains tin at the rate at which Cu₆Sn₅ loses it. -/
theorem interface_speeds_satisfy_tin_balance (x Dd n1 n2 : ℝ) (hx : 0 < x) (hDd : 0 < Dd) (hn1 : 0 < n1) (hn2 : 0 < n2)
    (hne : (n2 - n1) * x ≠ 0) :
    n1 * (Dd / ((n2 - n1) * x) + Dd / (n1 * x)) = n2 * Dd / ((n2 - n1) * x) := by
  grind

/-- For N1 = 1/4, the speed at which Cu₃Sn advances into copper is 9/20 of 80·Dd/(9·x), its growth rate after the free tin is gone. -/
theorem advance_into_copper_is_nine_twentieths_of_growth_rate (x Dd N1 : ℝ) (hx : 0 < x) (hDd : 0 < Dd) (eN1 : N1 = 1 / 4) :
    Dd / (N1 * x) / (80 * Dd / (9 * x)) = 9 / 20 := by
  subst eN1
  field_simp
  ring

/-- For N1 = 1/4 and N2 = 5/11, the speed at which Cu₃Sn advances into Cu₆Sn₅ after the free tin is gone is 11/20 of the growth rate 80·Dd/(9·x). -/
theorem advance_into_cu6sn5_is_eleven_twentieths_of_growth_rate (x Dd N1 N2 : ℝ) (hx : 0 < x) (hDd : 0 < Dd) (hne : (N2 - N1) * x ≠ 0) (eN1 : N1 = 1 / 4)
    (eN2 : N2 = 5 / 11) :
    Dd / ((N2 - N1) * x) / (80 * Dd / (9 * x)) = 11 / 20 := by
  subst eN2 eN1
  field_simp
  ring

/-- The expression (xb + 3·xa)/(4·(xb + xa)), the fraction of the time of growth from xa to xb that has passed when half of the Cu₆Sn₅ is gone, equals 1/4 + xa/(2·(xb + xa)). -/
theorem half_conversion_time_fraction_as_quarter_plus_remainder (xa xb : ℝ) (hxa : 0 < xa) (hxb : 0 < xb) :
    (xb + 3 * xa) / (4 * (xb + xa)) = 1 / 4 + xa / (2 * (xb + xa)) := by
  field_simp
  ring

/-- For N1 = 1/4 and N2 = 5/11, the self-similar rate constant 4·(aa + bb)²·Dt for the squared Cu₃Sn thickness, divided by the quasi-steady one 2·Dt·dn·N2/(N1·(N2 − N1)), equals 9·(aa + bb)²/(40·dn). -/
theorem ratio_of_self_similar_to_quasi_steady_rate_constant (Dt aa bb dn N1 N2 : ℝ) (hDt : 0 < Dt) (haa : 0 < aa) (hbb : 0 < bb) (hdn : 0 < dn)
    (hne : 2 * Dt * dn * N2 / (N1 * (N2 - N1)) ≠ 0) (hne1 : N1 * (N2 - N1) ≠ 0)
    (eN1 : N1 = 1 / 4) (eN2 : N2 = 5 / 11) :
    4 * (aa + bb) ^ 2 * Dt / (2 * Dt * dn * N2 / (N1 * (N2 - N1))) = 9 * (aa + bb) ^ 2 / (40 * dn) := by
  subst eN2 eN1
  field_simp
  ring

end GrowthOfCuSnInA
